import Mathlib

/-!
# Plane-stress relations and strain energy density of a thin disk in radial motion

A thin disk of homogeneous, isotropic, linearly elastic material undergoes a small axisymmetric radial displacement u at radius r. Plane stress is assumed, so σ_z = 0. In the theorems, Es is Young's modulus, v is Poisson's ratio, er is the radial strain ∂u/∂r, and et is the circumferential strain u/r.

Hooke's law gives the radial strain as (σ_r − v·σ_θ)/Es and the thickness strain as −v·(σ_r + σ_θ)/Es. With the plate modulus Eₚ = Es/(1 − v²), the radial and circumferential stresses are σ_r = Eₚ·(er + v·et) and σ_θ = Eₚ·(et + v·er). The strain energy per volume is (σ_r·er + σ_θ·et)/2.

The theorems are algebraic identities, stated for positive Es, v, er and et and for nonzero denominators.
-/

open Real

namespace PlaneStressRelationsAndStrainEnergy

/-- Inserting the stresses σ_r and σ_θ into Hooke's expression (σ_r − v·σ_θ)/Es returns the radial strain er. -/
theorem plane_stresses_recover_radial_strain (Es er et v : ℝ) (hEs : 0 < Es) (her : 0 < er) (het : 0 < et) (hv : 0 < v)
    (hne : 1 - v ^ 2 ≠ 0) :
    (Es / (1 - v ^ 2) * (er + v * et) - v * Es / (1 - v ^ 2) * (et + v * er)) / Es = er := by
  field_simp
  ring

/-- The thickness strain −v·(σ_r + σ_θ)/Es equals −v/(1 − v) times the relative change of area er + et. -/
theorem thickness_strain_from_in_plane_strains (Es er et v : ℝ) (hEs : 0 < Es) (her : 0 < er) (het : 0 < et) (hv : 0 < v)
    (hne : 1 - v ^ 2 ≠ 0) (hne1 : 1 - v ≠ 0) :
    (-v) * (Es / (1 - v ^ 2) * (er + v * et) + Es / (1 - v ^ 2) * (et + v * er)) / Es = (-v) / (1 - v) * (er + et) := by
  field_simp
  ring

/-- The strain energy per volume in units of Eₚ/2, which is (σ_r·er + σ_θ·et)/Eₚ, expands to er² + 2·v·er·et + et². -/
theorem strain_energy_density_as_quadratic_form (er et v : ℝ) (her : 0 < er) (het : 0 < et) (hv : 0 < v) :
    (er + v * et) * er + (et + v * er) * et = er ^ 2 + 2 * v * er * et + et ^ 2 := by
  ring

/-- The strain energy per volume in units of Eₚ/2, which is er² + 2·v·er·et + et², equals (er + v·et)² + (1 − v²)·et². -/
theorem strain_energy_density_completed_square (er et v : ℝ) (her : 0 < er) (het : 0 < et) (hv : 0 < v) :
    er ^ 2 + 2 * v * er * et + et ^ 2 = (er + v * et) ^ 2 + (1 - v ^ 2) * et ^ 2 := by
  ring

end PlaneStressRelationsAndStrainEnergy
